import Mathlib

/-!
# Error relaxation in a pair of coupled nanomagnets

Two nanomagnets with a common easy axis are coupled by their dipole interaction. One is held as an input, and the other is the output, which flips thermally between a right state (the favoured relative orientation) and a wrong state (the unfavoured one). The output leaves the right state at rate g1 and the wrong state at rate g2, both constant in time. A = ΔE/(kT), where ΔE is the energy of the unfavoured orientation minus that of the favoured one, k is Boltzmann's constant and T is the temperature. Detailed balance sets g1 = g2·exp(−A). The error probability is the probability of the wrong state: p0 at time zero, pt at time tm, and peq = g1/(g1 + g2) in the stationary state.
-/

open Real

namespace ErrorRelaxationInAPairOf

/-- With g1 = g2·exp(−A) from detailed balance, the stationary error probability g1/(g1 + g2) equals 1/(1 + exp(A)). -/
theorem stationary_error_from_detailed_balance (A g2 : ℝ) (hA : 0 < A) (hg2 : 0 < g2) :
    g2 * exp (-A) / (g2 * exp (-A) + g2) = 1 / (1 + exp A) := by
  simp only [Real.exp_add, Real.exp_sub, Real.exp_neg]
  field_simp

/-- An error probability that starts at p0 and approaches peq exponentially with decay rate g1 + g2 satisfies the rate equation dp/dt = g1·(1 − p) − g2·p at every time tm > 0. -/
theorem exponential_relaxation_satisfies_rate_equation (g1 g2 tm p0 peq pt : ℝ) (hg1 : 0 < g1) (hg2 : 0 < g2) (htm : 0 < tm) (hp0 : 0 < p0)
    (epeq : peq = g1 / (g1 + g2)) (ept : pt = peq + (p0 - peq) * exp ((-(g1 + g2)) * tm)) :
    deriv (fun tm ↦ g1 / (g1 + g2) + (p0 - g1 / (g1 + g2)) * exp ((-(g1 + g2)) * tm)) tm = g1 * (1 - pt) - g2 * pt := by
  subst ept epeq
  have hder : HasDerivAt (fun tm ↦ g1 / (g1 + g2) + (p0 - g1 / (g1 + g2)) * exp ((-(g1 + g2)) * tm)) _ tm :=
    (((hasDerivAt_id' _).const_mul (-(g1 + g2))).exp.const_mul (p0 - g1 / (g1 + g2))).const_add (g1 / (g1 + g2))
  rw [hder.deriv]
  field_simp
  ring

end ErrorRelaxationInAPairOf
